import Mathlib

/-!
# Temperature sensitivity of indium content in dilute InGaN growth

Indium and gallium reach the surface of a growing dilute InGaN layer, with arrival ratio rs (indium to gallium). All gallium stays. Each exposed indium atom independently is buried at rate gs, the gallium arrival rate per metal site, or desorbs with rate constant ns·exp(−Es/th). Here ns is the prefactor, Es the desorption energy, th = k_BT and bs = 1/(k_BT). The indium share of the metal sites in the solid is xs.

In the growth-rate theorem, ks is the desorption rate constant. In the heating-step theorem, ks is the ratio of desorption to burial rate before the step, and us = (Es/k_B)(1/T₁ − 1/T₂) for heating from T₁ to T₂. In the last theorem, the burial rate is gs·exp(−As/th), with activation energy As, and ps is the fraction of indium buried.
-/

open Real

namespace TemperatureSensitivityOfIndiumContentIn

/-- The derivative of minus the desorption-to-burial rate ratio with respect to 1/(k_BT) is the desorption energy times that ratio. -/
theorem deriv_neg_desorption_burial_ratio (gs ns Es bs : ℝ) (hgs : 0 < gs) (hns : 0 < ns) (hEs : 0 < Es) (hbs : 0 < bs) :
    deriv (fun bs ↦ (-ns) * exp ((-Es) * bs) / gs) bs = Es * ns * exp ((-Es) * bs) / gs := by
  have hder : HasDerivAt (fun bs ↦ (-ns) * exp ((-Es) * bs) / gs) _ bs :=
    (((hasDerivAt_id' _).const_mul (-Es)).exp.const_mul (-ns)).div_const gs
  rw [hder.deriv]
  ring

/-- The derivative of the logarithm of the indium content with respect to 1/(k_BT) is the desorption energy times the fraction of indium lost. -/
theorem deriv_log_indium_content_inverse_thermal_energy (gs rs ns Es bs : ℝ) (hgs : 0 < gs) (hrs : 0 < rs) (hns : 0 < ns) (hEs : 0 < Es)
    (hbs : 0 < bs) :
    deriv (fun bs ↦ log (rs / (1 + ns * exp ((-Es) * bs) / gs))) bs = Es * (1 - 1 / (1 + ns * exp ((-Es) * bs) / gs)) := by
  have hder : HasDerivAt (fun bs ↦ log (rs / (1 + ns * exp ((-Es) * bs) / gs))) _ bs :=
    ((hasDerivAt_const _ rs).fun_div (((((hasDerivAt_id' _).const_mul (-Es)).exp.const_mul ns).div_const gs).const_add 1) (by positivity)).log (by positivity)
  rw [hder.deriv]
  field_simp
  ring

/-- The derivative of the indium content with respect to k_BT is −xs·(1 − xs/rs)·Es/(k_BT)². -/
theorem deriv_indium_content_thermal_energy (gs rs ns Es th xs : ℝ) (hgs : 0 < gs) (hrs : 0 < rs) (hns : 0 < ns) (hEs : 0 < Es)
    (hth : 0 < th) (exs : xs = rs / (1 + ns * exp ((-Es) / th) / gs)) :
    deriv (fun th ↦ rs / (1 + ns * exp ((-Es) / th) / gs)) th = (-xs) * (1 - xs / rs) * Es / th ^ 2 := by
  subst exs
  have hder : HasDerivAt (fun th ↦ rs / (1 + ns * exp ((-Es) / th) / gs)) _ th :=
    (hasDerivAt_const _ rs).fun_div (((((hasDerivAt_const _ (-Es)).fun_div (hasDerivAt_id' _) (by positivity)).exp.const_mul ns).div_const gs).const_add 1) (by positivity)
  rw [hder.deriv]
  field_simp
  ring

/-- The ratio of the indium contents after and before a heating step, (1 + ks)/(1 + ks·exp(us)), equals 1/(1 + L·(exp(us) − 1)), where L = ks/(1 + ks) is the fraction of indium lost before the step. -/
theorem indium_content_ratio_after_heating_step (ks us : ℝ) (hks : 0 < ks) (hus : 0 < us) (hne : 1 + ks / (1 + ks) * (exp us - 1) ≠ 0) :
    (1 + ks) / (1 + ks * exp us) = 1 / (1 + ks / (1 + ks) * (exp us - 1)) := by
  grind

/-- At fixed arrival ratio and desorption rate constant, the logarithmic derivative of the indium content with respect to the logarithm of the burial rate is the fraction of indium lost, ks/(gs + ks). -/
theorem growth_rate_response_eq_lost_fraction (gs ks rs : ℝ) (hgs : 0 < gs) (hks : 0 < ks) (hrs : 0 < rs) :
    gs * deriv (fun gs ↦ log (rs / (1 + ks / gs))) gs = ks / (gs + ks) := by
  have hder : HasDerivAt (fun gs ↦ log (rs / (1 + ks / gs))) _ gs :=
    ((hasDerivAt_const _ rs).fun_div (((hasDerivAt_const _ ks).fun_div (hasDerivAt_id' _) (by positivity)).const_add 1) (by positivity)).log (by positivity)
  rw [hder.deriv]
  field_simp
  ring

/-- When burial is thermally activated too, −(k_BT)² times the derivative of the logarithm of the buried fraction with respect to k_BT equals the difference Es − As times the fraction of indium lost. -/
theorem buried_fraction_sensitivity_with_activated_burial (gs ns Es As th ps : ℝ) (hgs : 0 < gs) (hns : 0 < ns) (hEs : 0 < Es) (hAs : 0 < As)
    (hth : 0 < th)
    (eps : ps = gs * exp ((-As) / th) / (gs * exp ((-As) / th) + ns * exp ((-Es) / th))) :
    (-th ^ 2) * deriv (fun th ↦ log (gs * exp ((-As) / th) / (gs * exp ((-As) / th) + ns * exp ((-Es) / th)))) th = (Es - As) * (1 - ps) := by
  subst eps
  have hder : HasDerivAt (fun th ↦ log (gs * exp ((-As) / th) / (gs * exp ((-As) / th) + ns * exp ((-Es) / th)))) _ th :=
    ((((hasDerivAt_const _ (-As)).fun_div (hasDerivAt_id' _) (by positivity)).exp.const_mul gs).fun_div ((((hasDerivAt_const _ (-As)).fun_div (hasDerivAt_id' _) (by positivity)).exp.const_mul gs).fun_add (((hasDerivAt_const _ (-Es)).fun_div (hasDerivAt_id' _) (by positivity)).exp.const_mul ns)) (by positivity)).log (by positivity)
  rw [hder.deriv]
  field_simp
  ring

end TemperatureSensitivityOfIndiumContentIn
